import Mathlib

/-!
# Frequency denominators in the dynamic polarisability

Nonrelativistic electrons in a bound, nondegenerate state a are driven off resonance by a uniform, linearly polarised field ℰ₀ cos ωt. To second order the quasienergy shifts by −α(ω)ℰ₀²/4, where α(ω) = Σ_{k≠a} 2ω_ka|d_ka|²/[ħ(ω_ka² − ω²)] is the dynamic polarisability. Here ω_ka = (E_k − E_a)/ħ is the transition angular frequency from a to state k, and d_ka is the dipole matrix element. The theorems are algebraic identities for the frequency factor of a single term of this sum.

In the first two theorems, x is ω_ka and y is the drive angular frequency ω. In the third, used for hydrogen 1s, x is the excitation energy ħω_ka/E_h and y is the photon energy ħω/E_h, with E_h the hartree. Throughout, x and y are positive and unequal: state k lies above a, and the drive is not resonant with the transition.
-/

open Real

namespace FrequencyDenominatorsInTheDynamicPolarisability

/-- Off resonance, the sum-frequency term 1/(ω_ka + ω) and the difference-frequency term 1/(ω_ka − ω) add up to 2ω_ka/(ω_ka² − ω²). -/
theorem sum_and_difference_frequency_terms_combine (x y : ℝ) (hx : 0 < x) (hy : 0 < y) (hne : x - y ≠ 0) (hne1 : x ^ 2 - y ^ 2 ≠ 0) :
    1 / (x + y) + 1 / (x - y) = 2 * x / (x ^ 2 - y ^ 2) := by
  field_simp
  ring

/-- Off resonance, the factor 1/(ω_ka² − ω²) equals the free-electron factor −1/ω² multiplied by 1 + ω_ka²/(ω² − ω_ka²). -/
theorem frequency_factor_eq_free_electron_factor_with_correction (x y : ℝ) (hx : 0 < x) (hy : 0 < y) (hne : x ^ 2 - y ^ 2 ≠ 0) (hne1 : y ^ 2 - x ^ 2 ≠ 0) :
    1 / (x ^ 2 - y ^ 2) = (-(1 + x ^ 2 / (y ^ 2 - x ^ 2))) / y ^ 2 := by
  field_simp
  ring

/-- For an excitation energy x and a different photon energy y, both in hartrees, the factor x/(x² − y²) equals its static value 1/x plus the remainder (y²/x³)/(1 − y²/x²). -/
theorem frequency_factor_eq_static_part_add_remainder (x y : ℝ) (hx : 0 < x) (hy : 0 < y) (hne : x ^ 2 - y ^ 2 ≠ 0)
    (hne1 : 1 - y ^ 2 / x ^ 2 ≠ 0) :
    x / (x ^ 2 - y ^ 2) = 1 / x + y ^ 2 / x ^ 3 / (1 - y ^ 2 / x ^ 2) := by
  field_simp
  ring

end FrequencyDenominatorsInTheDynamicPolarisability
